import Mathlib

/-!
# Contact ion pairing of a photoacid: the Fuoss constant and the free cation fraction

The cation and anion of a photoacid are hard spheres of charge ±e in a uniform dielectric (permittivity ε₀ε, temperature T). Free ions and contact pairs form an ideal classical mixture. Of nt ions of each kind, npair are paired; qa, qb and qc are the partition functions of a free cation, a free anion and a pair. With Stirling's formula, the Helmholtz energy F satisfies dF/d(npair) = kT·ln[npair·qa·qb/((nt − npair)²·qc)].

The contact distance a is the sum of the ionic radii, and ell = e²/(4πε₀εkT) is the Bjerrum length. A pair is assigned the volume 4πa³/3 and, throughout it, the Coulomb energy at contact. This gives the Fuoss association constant K_A = N_A·(4πa³/3)·exp(ell/a), where N_A is Avogadro's constant. Finally, y = K_A·c, where c is the total acid concentration, and f denotes the fraction of free cations.
-/

open Real

namespace ContactIonPairingOfAPhotoacid

/-- For positive partition functions and particle numbers with npair ≠ nt, the derivative of ln[npair·qa·qb/((nt − npair)²·qc)] with respect to the number of pairs npair is 1/npair + 2/(nt − npair). -/
theorem deriv_log_mass_action_ratio (qa qb qc npair nt : ℝ) (hqa : 0 < qa) (hqb : 0 < qb) (hqc : 0 < qc) (hnpair : 0 < npair)
    (hnt : 0 < nt) (hne : (nt - npair) ^ 2 * qc ≠ 0) (hne1 : nt - npair ≠ 0) :
    deriv (fun npair ↦ log (npair * qa * qb / ((nt - npair) ^ 2 * qc))) npair = 1 / npair + 2 / (nt - npair) := by
  have hder : HasDerivAt (fun npair ↦ log (npair * qa * qb / ((nt - npair) ^ 2 * qc))) _ npair :=
    ((((hasDerivAt_id' _).mul_const qa).mul_const qb).fun_div ((((hasDerivAt_id' _).const_sub nt).fun_pow 2).mul_const qc) hne).log (by positivity)
  rw [hder.deriv]
  field_simp
  ring

/-- At fixed Bjerrum length ell, the logarithm of K_A/N_A = (4πa³/3)·exp(ell/a) has the derivative (3a − ell)/a² with respect to the contact distance a. -/
theorem deriv_log_fuoss_constant_wrt_contact_distance (a ell : ℝ) (ha : 0 < a) (hell : 0 < ell) :
    deriv (fun a ↦ log (4 * π * a ^ 3 / 3 * exp (ell / a))) a = (3 * a - ell) / a ^ 2 := by
  have hder : HasDerivAt (fun a ↦ log (4 * π * a ^ 3 / 3 * exp (ell / a))) _ a :=
    (((((hasDerivAt_id' _).fun_pow 3).const_mul (4 * π)).div_const 3).fun_mul ((hasDerivAt_const _ ell).fun_div (hasDerivAt_id' _) (by positivity)).exp).log (by positivity)
  rw [hder.deriv]
  field_simp
  ring

/-- When the contact distance is one third of the Bjerrum length, K_A/N_A equals 4π·ell³·exp(3)/81. -/
theorem fuoss_constant_at_one_third_bjerrum_length (ell : ℝ) (hell : 0 < ell) :
    4 * π * (ell / 3) ^ 3 / 3 * exp (ell / (ell / 3)) = 4 * π * ell ^ 3 * exp 3 / 81 := by
  field_simp
  ring

/-- For y > 0, the free cation fraction f = 2/(1 + √(1 + 4y)) satisfies the mass-action equation y·f² = 1 − f. -/
theorem free_fraction_satisfies_mass_action (y : ℝ) (hy : 0 < y) :
    y * (2 / (1 + √(1 + 4 * y))) ^ 2 = 1 - 2 / (1 + √(1 + 4 * y)) := by
  grind

/-- For y > 0, the two expressions (√(1 + 4y) − 1)/(2y) and 2/(1 + √(1 + 4y)) for the free cation fraction are equal. -/
theorem free_fraction_two_forms_agree (y : ℝ) (hy : 0 < y) :
    (√(1 + 4 * y) - 1) / (2 * y) = 2 / (1 + √(1 + 4 * y)) := by
  grind

end ContactIonPairingOfAPhotoacid
